import Mathlib

/-!
# Skin effect in a parallel-plate line: surface field gradient and the skin-effect limit

A quasi-TEM line of length ℓ has two non-magnetic plates of thickness hh and resistivity ρ, separated by a lossless dielectric of thickness d and permittivity ε. Fringing is neglected, and the Laplace variable s is taken real and positive.

At depth y from a plate's inner face, the magnetic field obeys H″ = k²H, with k = √(sμ₀/ρ), and vanishes on the outer face y = hh. Normalised to 1 at y = 0, it is sinh(k(hh − y))/sinh(k·hh).

Let T = ℓ√(μ₀ε) be the delay, a² = ερℓ²/d² the skin-effect time and γ the propagation constant. Then p = sa² is the scaled Laplace variable and en is the ratio η = a²/T. For thick plates, with coth(k·hh) set to 1, the propagation exponent without the delay, Γ = γℓ − sT, satisfies en·Γ = p(√(1 + 2·en/√p) − 1).
-/

open Real

namespace SkinEffectInAParallelPlate

/-- For positive k and hh, minus the derivative of the normalised magnetic field with respect to the depth y, at the inner face y = 0, equals k·coth(k·hh). -/
theorem field_gradient_at_inner_face (k hh : ℝ) (hk : 0 < k) (hhh : 0 < hh) :
    -deriv (fun y ↦ sinh (k * (hh - y)) / sinh (k * hh)) 0 = k * cosh (k * hh) / sinh (k * hh) := by
  have hder : HasDerivAt (fun y ↦ sinh (k * (hh - y)) / sinh (k * hh)) _ 0 :=
    (((hasDerivAt_id' _).const_sub hh).const_mul k).sinh.div_const (sinh (k * hh))
  rw [hder.deriv]
  ring

/-- For thick plates and fixed p > 0, the derivative of en·Γ with respect to en at en = 0 equals √p, the exponent of the skin-effect limit. -/
theorem eta_times_exponent_has_slope_sqrt_p_at_zero (p : ℝ) (hp : 0 < p) :
    deriv (fun en ↦ p * (√(1 + 2 * en / √p) - 1)) 0 = √p := by
  have hder : HasDerivAt (fun en ↦ p * (√(1 + 2 * en / √p) - 1)) _ 0 :=
    ((((((hasDerivAt_id' _).const_mul 2).div_const (√p)).const_add 1).sqrt (by positivity)).sub_const 1).const_mul p
  rw [hder.deriv]
  grind

end SkinEffectInAParallelPlate
